import Mathlib

/-!
# Thin film on a substrate at the Brewster angle: factorised permittivity terms

A p-polarised plane wave falls from vacuum on a flat, lossless, non-magnetic film that covers a non-magnetic substrate. The relative permittivities are fb for the film and sb for the substrate. The angle of incidence θ is the Brewster angle of the bare substrate, with sin²θ = sb/(1 + sb).

Let k be the vacuum wave number, and let Z be the normal wave number in a medium divided by its relative permittivity. Then Z²/k² is (fb − sb/(1 + sb))/fb² in the film and 1/(1 + sb) in both the vacuum and the substrate.

The film factor is 1 − sb/((1 + sb)·fb) − fb/(1 + sb). Multiplied by i·k·√(1 + sb)/2, it gives the coefficient of the film thickness in the first-order reflection amplitude (ratio of magnetic fields, time dependence e^(−iωt)).
-/

open Real

namespace ThinFilmOnASubstrateAt

/-- At the Brewster angle of the bare substrate, the value of Z²/k² in the film minus that in the substrate equals (fb − 1)(sb − fb)/(fb²(1 + sb)). -/
theorem film_substrate_sq_difference_at_brewster_angle (sb fb : ℝ) (hsb : 0 < sb) (hfb : 0 < fb) :
    (fb - sb / (1 + sb)) / fb ^ 2 - 1 / (1 + sb) = (fb - 1) * (sb - fb) / (fb ^ 2 * (1 + sb)) := by
  field_simp
  ring

/-- At the Brewster angle of the bare substrate, the film factor equals (fb − 1)(sb − fb)/(fb(1 + sb)). -/
theorem film_factor_at_brewster_angle (sb fb : ℝ) (hsb : 0 < sb) (hfb : 0 < fb) :
    1 - sb / ((1 + sb) * fb) - fb / (1 + sb) = (fb - 1) * (sb - fb) / (fb * (1 + sb)) := by
  field_simp
  ring

end ThinFilmOnASubstrateAt
